import Mathlib

/-!
# Acceptor concentration at the boundaries of a diffusion layer over a wavy metal surface

A metal surface with the height profile y = A·cos(k·x) dissolves into a liquid at a rate limited by the diffusion of an acceptor, a dissolved species that takes up the metal ions. The acceptor concentration is zero at the metal and cb at the outer edge of the diffusion layer. The field is quasi-steady and obeys Laplace's equation; it is calculated to first order in the amplitude A. Here x is the coordinate across the marks, k their wavenumber, and d the mean thickness of the layer; y is the height above the mean surface.

The outer edge is either the plane y = d or follows the marks at y = d + A·cos(k·x). The concentration is cb·y/d − A·(cb/d)·g·cos(k·x), with g = sinh(k(d − y))/sinh(kd) for the plane edge and g = cosh(k(y − d/2))/cosh(kd/2) for the following edge.
-/

open Real

namespace AcceptorConcentrationAtTheBoundariesOf

/-- With a plane outer edge, the concentration field over the wavy surface takes the value cb at y = d. -/
theorem concentration_at_plane_outer_edge (x k d A cb : ℝ) (hx : 0 < x) (hk : 0 < k) (hd : 0 < d) (hA : 0 < A) (hcb : 0 < cb) :
    cb * d / d - A * (cb / d) * sinh (k * (d - d)) / sinh (k * d) * cos (k * x) = cb := by
  simp only [Real.sinh_eq, Real.cosh_eq, Real.tanh_eq_sinh_div_cosh]
  field_simp
  ring

/-- With a plane outer edge, the concentration at the wavy metal surface y = A·cos(k·x) has zero derivative with respect to the amplitude A at A = 0. -/
theorem concentration_at_metal_surface_has_no_first_order_term (x k d cb : ℝ) (hx : 0 < x) (hk : 0 < k) (hd : 0 < d) (hcb : 0 < cb) :
    deriv (fun A ↦ cb * (A * cos (k * x)) / d - A * (cb / d) * sinh (k * (d - A * cos (k * x))) / sinh (k * d) * cos (k * x)) 0 = 0 := by
  have hder : HasDerivAt (fun A ↦ cb * (A * cos (k * x)) / d - A * (cb / d) * sinh (k * (d - A * cos (k * x))) / sinh (k * d) * cos (k * x)) _ 0 :=
    ((((hasDerivAt_id' _).mul_const (cos (k * x))).const_mul cb).div_const d).fun_sub (((((hasDerivAt_id' _).mul_const (cb / d)).fun_mul ((((hasDerivAt_id' _).mul_const (cos (k * x))).const_sub d).const_mul k).sinh).div_const (sinh (k * d))).mul_const (cos (k * x)))
  rw [hder.deriv]
  field_simp
  ring

/-- With an outer edge that follows the marks, the concentration at this edge, y = d + A·cos(k·x), has zero derivative with respect to the amplitude A at A = 0. -/
theorem concentration_at_following_outer_edge_has_no_first_order_term (x k d cb : ℝ) (hx : 0 < x) (hk : 0 < k) (hd : 0 < d) (hcb : 0 < cb) :
    deriv (fun A ↦ cb * (d + A * cos (k * x)) / d - A * (cb / d) * cosh (k * (d + A * cos (k * x) - d / 2)) / cosh (k * d / 2) * cos (k * x)) 0 = 0 := by
  have hder : HasDerivAt (fun A ↦ cb * (d + A * cos (k * x)) / d - A * (cb / d) * cosh (k * (d + A * cos (k * x) - d / 2)) / cosh (k * d / 2) * cos (k * x)) _ 0 :=
    (((((hasDerivAt_id' _).mul_const (cos (k * x))).const_add d).const_mul cb).div_const d).fun_sub (((((hasDerivAt_id' _).mul_const (cb / d)).fun_mul (((((hasDerivAt_id' _).mul_const (cos (k * x))).const_add d).sub_const (d / 2)).const_mul k).cosh).div_const (cosh (k * d / 2))).mul_const (cos (k * x)))
  rw [hder.deriv]
  field_simp
  ring

end AcceptorConcentrationAtTheBoundariesOf
